import Mathlib

/-!
# First-order pressure change of the gas trapped in a sealed pressure sensor

A diaphragm closes a cavity with otherwise rigid walls. The cavity holds an ideal gas in equilibrium at one temperature, so PV/(nT) is constant, where P, V, n and T are its pressure, volume, amount and temperature. In the reference state the gas has pressure ps, temperature Ts and volume Vs. The symbol tau is a temperature rise, u is a volume swept inward by the diaphragm, and dn is a relative increase in the amount of gas, δn/n₀, with n₀ the reference amount. All of these are taken positive. A dimensionless parameter s scales the changes together: the temperature is Ts + s·tau, the cavity volume is Vs − s·u, and the amount, where it varies, is n₀(1 + s·dn). The derivative of the gas pressure with respect to s at s = 0 is its first-order change.
-/

open Real

namespace FirstOrderPressureChangeOfThe

/-- For a fixed amount of ideal gas, a temperature rise tau and an inward swept volume u change the cavity pressure to first order by ps·(tau/Ts + u/Vs). -/
theorem first_order_pressure_change_at_fixed_gas_amount (ps Ts Vs tau u : ℝ) (hps : 0 < ps) (hTs : 0 < Ts) (hVs : 0 < Vs) (htau : 0 < tau)
    (hu : 0 < u) (hne : Vs - 0 * u ≠ 0) :
    deriv (fun s ↦ ps * (1 + s * tau / Ts) * Vs / (Vs - s * u)) 0 = ps * (tau / Ts + u / Vs) := by
  have hder : HasDerivAt (fun s ↦ ps * (1 + s * tau / Ts) * Vs / (Vs - s * u)) _ 0 :=
    ((((((hasDerivAt_id' _).mul_const tau).div_const Ts).const_add 1).const_mul ps).mul_const Vs).fun_div (((hasDerivAt_id' _).mul_const u).const_sub Vs) (by positivity)
  rw [hder.deriv]
  field_simp
  ring

/-- When the amount of gas grows by the fraction dn, along with a temperature rise tau and an inward swept volume u, the cavity pressure changes to first order by ps·(dn + tau/Ts + u/Vs). -/
theorem first_order_pressure_change_with_added_gas (ps Ts Vs tau u dn : ℝ) (hps : 0 < ps) (hTs : 0 < Ts) (hVs : 0 < Vs) (htau : 0 < tau)
    (hu : 0 < u) (hdn : 0 < dn) (hne : Vs - 0 * u ≠ 0) :
    deriv (fun s ↦ ps * (1 + s * dn) * (1 + s * tau / Ts) * Vs / (Vs - s * u)) 0 = ps * (dn + tau / Ts + u / Vs) := by
  have hder : HasDerivAt (fun s ↦ ps * (1 + s * dn) * (1 + s * tau / Ts) * Vs / (Vs - s * u)) _ 0 :=
    ((((((hasDerivAt_id' _).mul_const dn).const_add 1).const_mul ps).fun_mul ((((hasDerivAt_id' _).mul_const tau).div_const Ts).const_add 1)).mul_const Vs).fun_div (((hasDerivAt_id' _).mul_const u).const_sub Vs) (by positivity)
  rw [hder.deriv]
  field_simp
  ring

end FirstOrderPressureChangeOfThe
